import Mathlib

/-!
# Face conditions for a line-heated film over a thermal barrier

A film of constant, isotropic conductivity kk and thickness hh is heated on its top face by a flux p(x). The depth z runs downward from the top face (z = 0) to the underside (z = hh), which loses heat through an areal thermal resistance RR to an isothermal base. The steady temperature rise T above the base obeys Laplace's equation, with −kk ∂T/∂z = p at z = 0 and −kk ∂T/∂z = T/RR at z = hh. After a Fourier transform in the lateral coordinate x, with wavenumber q, the transformed rise per unit transformed flux is taken as

G(z) = [kk·q·RR·cosh(q(hh − z)) + sinh(q(hh − z))] / [kk·q·(cosh(q·hh) + kk·q·RR·sinh(q·hh))].

The theorems write G out in full and check the two face conditions for positive q, kk, hh and RR.
-/

open Real

namespace FaceConditionsForALineHeated

/-- The downward heat flux −kk·dG/dz of the profile G equals 1 at the top face z = 0, matching a unit applied flux. -/
theorem top_face_flux_eq_one (q kk hh RR : ℝ) (hq : 0 < q) (hkk : 0 < kk) (hhh : 0 < hh) (hRR : 0 < RR) :
    (-kk) * deriv (fun z ↦ (kk * q * RR * cosh (q * (hh - z)) + sinh (q * (hh - z))) / (kk * q * (cosh (q * hh) + kk * q * RR * sinh (q * hh)))) 0 = 1 := by
  have hder : HasDerivAt (fun z ↦ (kk * q * RR * cosh (q * (hh - z)) + sinh (q * (hh - z))) / (kk * q * (cosh (q * hh) + kk * q * RR * sinh (q * hh)))) _ 0 :=
    (((((hasDerivAt_id' _).const_sub hh).const_mul q).cosh.const_mul (kk * q * RR)).fun_add (((hasDerivAt_id' _).const_sub hh).const_mul q).sinh).div_const (kk * q * (cosh (q * hh) + kk * q * RR * sinh (q * hh)))
  rw [hder.deriv]
  field_simp
  ring

/-- At the underside z = hh, the downward heat flux −kk·dG/dz equals the rise G(hh) divided by the areal resistance RR. -/
theorem underside_flux_eq_rise_div_resistance (q kk hh RR : ℝ) (hq : 0 < q) (hkk : 0 < kk) (hhh : 0 < hh) (hRR : 0 < RR) :
    (-kk) * deriv (fun z ↦ (kk * q * RR * cosh (q * (hh - z)) + sinh (q * (hh - z))) / (kk * q * (cosh (q * hh) + kk * q * RR * sinh (q * hh)))) hh = (kk * q * RR * cosh (q * (hh - hh)) + sinh (q * (hh - hh))) / (kk * q * (cosh (q * hh) + kk * q * RR * sinh (q * hh))) / RR := by
  have hder : HasDerivAt (fun z ↦ (kk * q * RR * cosh (q * (hh - z)) + sinh (q * (hh - z))) / (kk * q * (cosh (q * hh) + kk * q * RR * sinh (q * hh)))) _ hh :=
    (((((hasDerivAt_id' _).const_sub hh).const_mul q).cosh.const_mul (kk * q * RR)).fun_add (((hasDerivAt_id' _).const_sub hh).const_mul q).sinh).div_const (kk * q * (cosh (q * hh) + kk * q * RR * sinh (q * hh)))
  rw [hder.deriv]
  simp only [Real.sinh_eq, Real.cosh_eq, Real.tanh_eq_sinh_div_cosh]
  field_simp
  ring

end FaceConditionsForALineHeated
